import Mathlib

/-!
# Sensitivity of the break density of a rough resist line

The width of a resist line is modelled as a stationary Gaussian process along y, with mean w, standard deviation s and correlation exp(−y²/ξ²). Each connected stretch narrower than a critical width wc counts as one break. Rice's formula for downward crossings gives the mean number of breaks per unit length,

ν = √2/(2πξ) · exp(−(w − wc)²/(2s²)).

The theorems take this expression as given and differentiate its natural logarithm. Throughout, ss is the standard deviation s of the width and xx is the correlation length ξ. In the derivatives with respect to ss and xx, dd is the margin w − wc. In the derivative with respect to z, dd is the mean width w and z is the critical width wc. All these variables are positive. The comments write u = (w − wc)/s for the margin in standard deviations.
-/

open Real

namespace SensitivityOfTheBreakDensityOf

/-- At fixed margin and correlation length, the logarithmic sensitivity of the break density to the standard deviation of the width is s · ∂(ln ν)/∂s = (w − wc)²/s² = u². -/
theorem break_density_log_sensitivity_to_roughness (ss xx dd : ℝ) (hss : 0 < ss) (hxx : 0 < xx) (hdd : 0 < dd) :
    ss * deriv (fun ss ↦ log (√2 / (2 * π * xx) * exp ((-dd ^ 2) / (2 * ss ^ 2)))) ss = dd ^ 2 / ss ^ 2 := by
  have hder : HasDerivAt (fun ss ↦ log (√2 / (2 * π * xx) * exp ((-dd ^ 2) / (2 * ss ^ 2)))) _ ss :=
    (((hasDerivAt_const _ (-dd ^ 2)).fun_div (((hasDerivAt_id' _).fun_pow 2).const_mul 2) (by positivity)).exp.const_mul (√2 / (2 * π * xx))).log (by positivity)
  rw [hder.deriv]
  field_simp
  ring

/-- At fixed margin and standard deviation of the width, the logarithmic sensitivity of the break density to the correlation length is ξ · ∂(ln ν)/∂ξ = −1. -/
theorem break_density_log_sensitivity_to_correlation_length (ss xx dd : ℝ) (hss : 0 < ss) (hxx : 0 < xx) (hdd : 0 < dd) :
    xx * deriv (fun xx ↦ log (√2 / (2 * π * xx) * exp ((-dd ^ 2) / (2 * ss ^ 2)))) xx = -1 := by
  have hder : HasDerivAt (fun xx ↦ log (√2 / (2 * π * xx) * exp ((-dd ^ 2) / (2 * ss ^ 2)))) _ xx :=
    (((hasDerivAt_const _ (√2)).fun_div ((hasDerivAt_id' _).const_mul (2 * π)) (by positivity)).mul_const (exp ((-dd ^ 2) / (2 * ss ^ 2)))).log (by positivity)
  rw [hder.deriv]
  field_simp
  ring

/-- At fixed mean width, standard deviation and correlation length, the derivative of the logarithm of the break density with respect to the critical width is ∂(ln ν)/∂wc = (w − wc)/s² = u/s. -/
theorem log_break_density_deriv_critical_width (ss xx dd z : ℝ) (hss : 0 < ss) (hxx : 0 < xx) (hdd : 0 < dd) (hz : 0 < z) :
    deriv (fun z ↦ log (√2 / (2 * π * xx) * exp ((-(dd - z) ^ 2) / (2 * ss ^ 2)))) z = (dd - z) / ss ^ 2 := by
  have hder : HasDerivAt (fun z ↦ log (√2 / (2 * π * xx) * exp ((-(dd - z) ^ 2) / (2 * ss ^ 2)))) _ z :=
    (((((hasDerivAt_id' _).const_sub dd).fun_pow 2).fun_neg.div_const (2 * ss ^ 2)).exp.const_mul (√2 / (2 * π * xx))).log (by positivity)
  rw [hder.deriv]
  field_simp
  ring

end SensitivityOfTheBreakDensityOf
